import Mathlib

/-!
# Triple Modular Redundancy: Reliability Difference and Mission Length

Three identical processors run the same task, and a voter passes on the majority output. The processors fail permanently and independently at the same constant rate, without repair. The system needs at least two working processors.

In the first theorem the voter is perfect, and r is the reliability of one processor, so that the triplicated system has reliability 3r² − 2r³.

In the second theorem the voter also fails independently at a constant rate, and its failure stops the system. There k is the failure rate of the voter divided by that of one processor, and u is the allowed failure probability of the system. The expression (√(k² + 12u) − k)/6 is the mission length multiplied by the failure rate of one processor. It is the positive solution x of kx + 3x² = u, where kx + 3x² approximates the failure probability for small k and x.
-/

open Real

namespace TripleModularRedundancyReliabilityDifferenceAnd

/-- The reliability of the triplicated system with a perfect voter minus that of a single processor equals r(1 − r)(2r − 1). -/
theorem tmr_sub_simplex_reliability_factorization (r : ℝ) (hr : 0 < r) :
    3 * r ^ 2 - 2 * r ^ 3 - r = r * (1 - r) * (2 * r - 1) := by
  ring

/-- The derivative of the approximate dimensionless mission length with respect to the voter-to-processor failure rate ratio k, at fixed allowed failure probability u, is −1/6 at k = 0. -/
theorem deriv_mission_length_by_voter_ratio_at_zero (u : ℝ) (hu : 0 < u) :
    deriv (fun k ↦ (√(k ^ 2 + 12 * u) - k) / 6) 0 = (-1) / 6 := by
  have hder : HasDerivAt (fun k ↦ (√(k ^ 2 + 12 * u) - k) / 6) _ 0 :=
    (((((hasDerivAt_id' _).fun_pow 2).add_const (12 * u)).sqrt (by positivity)).fun_sub (hasDerivAt_id' _)).div_const 6
  rw [hder.deriv]
  ring

end TripleModularRedundancyReliabilityDifferenceAnd
